import Mathlib

/-!
# Vapour pressure of a solid with two molecular species in the vapour

A pure solid is in equilibrium with its vapour, an ideal mixture of molecular species 1 and 2; the solid's volume is neglected. The standard pressure is the unit of pressure, r the gas constant, t the temperature and v = 1/t.

g1, g2 are the gases' standard chemical potentials divided by r·t, n1, n2 their amounts in moles, p the total pressure. mus is the solid's chemical potential, modelled with constants a, b, d.

With t as variable, forming one mole of molecules from the solid has constant enthalpy h1, h2 and constant standard entropy r·s1, r·s2; q1, q2 are the partial pressures, Pt their sum, hb the mean enthalpy per mole of vapour molecules, nb the mean number of atoms per molecule.

With v as variable, the formation enthalpies are m1 = h1 + e1/v, m2 = h2 + e2/v, their mean mb; s1, s2 are constants, z1, z2 partial pressures, y1, y2 mole fractions.
-/

open Real

namespace VapourPressureOfASolidWith

/-- The derivative of the gas mixture's Gibbs energy with respect to n1, at fixed temperature, pressure and n2, is the standard chemical potential of species 1 plus the logarithm of its partial pressure. All energies here are divided by r·t. -/
theorem chemical_potential_in_ideal_mixture (g1 g2 n1 n2 p : ℝ) (hg1 : 0 < g1) (hg2 : 0 < g2) (hn1 : 0 < n1) (hn2 : 0 < n2)
    (hp : 0 < p) :
    deriv (fun n1 ↦ n1 * (g1 + log (p * n1 / (n1 + n2))) + n2 * (g2 + log (p * n2 / (n1 + n2)))) n1 = g1 + log (p * n1 / (n1 + n2)) := by
  have hder : HasDerivAt (fun n1 ↦ n1 * (g1 + log (p * n1 / (n1 + n2))) + n2 * (g2 + log (p * n2 / (n1 + n2)))) _ n1 :=
    ((hasDerivAt_id' _).fun_mul (((((hasDerivAt_id' _).const_mul p).fun_div ((hasDerivAt_id' _).add_const n2) (by positivity)).log (by positivity)).const_add g1)).fun_add (((((hasDerivAt_const _ (p * n2)).fun_div ((hasDerivAt_id' _).add_const n2) (by positivity)).log (by positivity)).const_add g2).const_mul n2)
  rw [hder.deriv]
  field_simp
  ring

/-- For the modelled solid, the derivative of mus/t with respect to 1/t equals mus minus t times the temperature derivative of mus, which is the molar enthalpy. -/
theorem gibbs_helmholtz_for_model_solid (t a b d mus : ℝ) (ht : 0 < t) (ha : 0 < a) (hb : 0 < b) (hd : 0 < d)
    (emus : mus = a - b * t - d * t * log t) :
    (-t ^ 2) * deriv (fun t ↦ (a - b * t - d * t * log t) / t) t = mus - t * deriv (fun t ↦ a - b * t - d * t * log t) t := by
  subst emus
  have hder1 : HasDerivAt (fun t ↦ (a - b * t - d * t * log t) / t) _ t :=
    ((((hasDerivAt_id' _).const_mul b).const_sub a).fun_sub (((hasDerivAt_id' _).const_mul d).fun_mul ((hasDerivAt_id' _).log (by positivity)))).fun_div (hasDerivAt_id' _) (by positivity)
  have hder2 : HasDerivAt (fun t ↦ a - b * t - d * t * log t) _ t :=
    (((hasDerivAt_id' _).const_mul b).const_sub a).fun_sub (((hasDerivAt_id' _).const_mul d).fun_mul ((hasDerivAt_id' _).log (by positivity)))
  rw [hder1.deriv, hder2.deriv]
  field_simp
  ring

/-- For formation enthalpies linear in temperature, the derivative of the logarithm of the total pressure with respect to v = 1/t is −mb/r, where mb is the mean of m1 and m2 weighted by the mole fractions. -/
theorem log_pressure_slope_eq_neg_mean_enthalpy_div_r (r s1 s2 h1 h2 v e1 e2 m1 m2 z1 z2 y1 y2 mb : ℝ) (hr : 0 < r) (hs1 : 0 < s1)
    (hs2 : 0 < s2) (hh1 : 0 < h1) (hh2 : 0 < h2) (hv : 0 < v) (he1 : 0 < e1) (he2 : 0 < e2)
    (em1 : m1 = h1 + e1 / v) (em2 : m2 = h2 + e2 / v)
    (ez1 : z1 = exp (s1 - (h1 * v + e1 * log v) / r))
    (ez2 : z2 = exp (s2 - (h2 * v + e2 * log v) / r)) (ey1 : y1 = z1 / (z1 + z2))
    (ey2 : y2 = z2 / (z1 + z2)) (emb : mb = y1 * m1 + y2 * m2) :
    deriv (fun v ↦ log (exp (s1 - (h1 * v + e1 * log v) / r) + exp (s2 - (h2 * v + e2 * log v) / r))) v = (-mb) / r := by
  subst emb ey2 ey1 ez2 ez1 em2 em1
  have hder : HasDerivAt (fun v ↦ log (exp (s1 - (h1 * v + e1 * log v) / r) + exp (s2 - (h2 * v + e2 * log v) / r))) _ v :=
    ((((((hasDerivAt_id' _).const_mul h1).fun_add (((hasDerivAt_id' _).log (by positivity)).const_mul e1)).div_const r).const_sub s1).exp.fun_add (((((hasDerivAt_id' _).const_mul h2).fun_add (((hasDerivAt_id' _).log (by positivity)).const_mul e2)).div_const r).const_sub s2).exp).log (by positivity)
  rw [hder.deriv]
  ring

/-- For a vapour of molecules with two and eight atoms, the temperature derivative of the total pressure equals the enthalpy of vaporisation per mole of atoms, hb/nb, divided by t times the vapour volume per mole of atoms, r·t/(Pt·nb). -/
theorem clapeyron_for_diatomic_and_octatomic_vapour (t r s1 s2 h1 h2 q1 q2 Pt hb nb : ℝ) (ht : 0 < t) (hr : 0 < r) (hs1 : 0 < s1)
    (hs2 : 0 < s2) (hh1 : 0 < h1) (hh2 : 0 < h2) (eq1 : q1 = exp (s1 - h1 / (r * t)))
    (eq2 : q2 = exp (s2 - h2 / (r * t))) (ePt : Pt = q1 + q2)
    (ehb : hb = (q1 * h1 + q2 * h2) / Pt) (enb : nb = (2 * q1 + 8 * q2) / Pt) :
    deriv (fun t ↦ exp (s1 - h1 / (r * t)) + exp (s2 - h2 / (r * t))) t = hb / nb / (t * (r * t / (Pt * nb))) := by
  subst enb ehb ePt eq2 eq1
  have hder : HasDerivAt (fun t ↦ exp (s1 - h1 / (r * t)) + exp (s2 - h2 / (r * t))) _ t :=
    (((hasDerivAt_const _ h1).fun_div ((hasDerivAt_id' _).const_mul r) (by positivity)).const_sub s1).exp.fun_add (((hasDerivAt_const _ h2).fun_div ((hasDerivAt_id' _).const_mul r) (by positivity)).const_sub s2).exp
  rw [hder.deriv]
  field_simp
  ring

/-- For constant formation enthalpies, the derivative of the mole fraction of species 1 with respect to 1/t is minus that mole fraction times (h1 − hb)/r. -/
theorem mole_fraction_deriv_inverse_temperature (t r s1 s2 h1 h2 q1 q2 Pt hb : ℝ) (ht : 0 < t) (hr : 0 < r) (hs1 : 0 < s1) (hs2 : 0 < s2)
    (hh1 : 0 < h1) (hh2 : 0 < h2) (eq1 : q1 = exp (s1 - h1 / (r * t)))
    (eq2 : q2 = exp (s2 - h2 / (r * t))) (ePt : Pt = q1 + q2)
    (ehb : hb = (q1 * h1 + q2 * h2) / Pt) :
    (-t ^ 2) * deriv (fun t ↦ exp (s1 - h1 / (r * t)) / (exp (s1 - h1 / (r * t)) + exp (s2 - h2 / (r * t)))) t = (-(q1 / Pt)) * (h1 - hb) / r := by
  subst ehb ePt eq2 eq1
  have hder : HasDerivAt (fun t ↦ exp (s1 - h1 / (r * t)) / (exp (s1 - h1 / (r * t)) + exp (s2 - h2 / (r * t)))) _ t :=
    (((hasDerivAt_const _ h1).fun_div ((hasDerivAt_id' _).const_mul r) (by positivity)).const_sub s1).exp.fun_div ((((hasDerivAt_const _ h1).fun_div ((hasDerivAt_id' _).const_mul r) (by positivity)).const_sub s1).exp.fun_add (((hasDerivAt_const _ h2).fun_div ((hasDerivAt_id' _).const_mul r) (by positivity)).const_sub s2).exp) (by positivity)
  rw [hder.deriv]
  field_simp
  ring

end VapourPressureOfASolidWith
